import Mathlib

/-!
# Size-consistency error of the scaled triples correction (T*) for two separated molecules

Two closed-shell molecules A and B, such as SiH₄ and H₂, are treated at infinite separation with CCSD-F12 and the scaled triples correction E(T*) = q·E(T), where q = E(MP2-F12)/E(MP2) is a ratio of correlation energies. The Hartree–Fock, CCSD-F12, MP2, MP2-F12 and unscaled (T) energies are assumed additive. The molecules' scaling factors are qa and qb. Their MP2 correlation energies are −xa and −xb, and their unscaled triples energies are −ya and −yb. The pair's factor is then the weighted mean (qa·xa + qb·xb)/(xa + xb). The error Δ is the pair's energy minus the two separate energies. The magnitude of B's MP2-F12 correlation energy is ff = qb·xb. If B has no triples, as for H₂, then Δ = −(qb − qa)·ya·ff/(qb·xa + ff). Each variable appearing in a theorem is taken to be positive.
-/

open Real

namespace SizeConsistencyErrorOfTheScaled

/-- For two molecules that both have triples, the pair's scaled triples energy, formed with the weighted mean factor, minus the scaled triples energies of the separate molecules equals (qb − qa)·(xa·yb − xb·ya)/(xa + xb). -/
theorem scaled_triples_error_factorization (qa qb xa xb ya yb : ℝ) (hqa : 0 < qa) (hqb : 0 < qb) (hxa : 0 < xa) (hxb : 0 < xb)
    (hya : 0 < ya) (hyb : 0 < yb) :
    (-(qa * xa + qb * xb)) / (xa + xb) * (ya + yb) + qa * ya + qb * yb = (qb - qa) * (xa * yb - xb * ya) / (xa + xb) := by
  field_simp
  ring

/-- For a partner B without triples, the derivative of Δ with respect to B's scaling factor qb is −ya·ff·(qa·xa + ff)/(qb·xa + ff)². Here B's MP2-F12 correlation energy −ff and A's quantities qa, xa and ya are held fixed. -/
theorem error_derivative_wrt_partner_scaling_factor (qa qb xa ya ff : ℝ) (hqa : 0 < qa) (hqb : 0 < qb) (hxa : 0 < xa) (hya : 0 < ya)
    (hff : 0 < ff) :
    deriv (fun qb ↦ (-(qb - qa)) * ya * ff / (qb * xa + ff)) qb = (-ya) * ff * (qa * xa + ff) / (qb * xa + ff) ^ 2 := by
  have hder : HasDerivAt (fun qb ↦ (-(qb - qa)) * ya * ff / (qb * xa + ff)) _ qb :=
    ((((hasDerivAt_id' _).sub_const qa).fun_neg.mul_const ya).mul_const ff).fun_div (((hasDerivAt_id' _).mul_const xa).add_const ff) (by positivity)
  rw [hder.deriv]
  ring

end SizeConsistencyErrorOfTheScaled
